import Mathlib

/-!
# Order mα⁶ Dirac energies: a two-mode model and the 2p levels of Li²⁺

A Dirac particle (ħ=c=m=1) in a potential V has the Foldy–Wouthuysen Hamiltonian 1+λ²H₂+λ⁴H₄+λ⁶H₆+…; a, b are eigenvalues of P=σ·p.

A two-mode model takes P=diag(a,b) and purely off-diagonal V with elements v. Abbreviations: u=(a²+b²)/2, d=(a²−b²)/2, q=a−b, Om=√(d²/4+v²), w=v²(a+b)²/(4·Om). For the upper positive-energy level, En2 and En4 are the exact energy's λ² and λ⁴ coefficients, and T5 is the second-order contribution of H₄.

For the 2p state ψ of a point-nucleus one-electron ion such as Li²⁺, λ=Zα and V=−1/r, with radius r in units of 1/(mZα). Rr is the radial function, p2R the radial part of p²ψ, Wr=−1/8−V, and s the eigenvalue of σ·L. K1, K2, K3, K4 are the expectation values of the terms of H₆: P⁶/16, −[P,V]²/8, 5[P²,[P²,V]]/128, 3{P²,[P,[P,V]]}/64. K5 is the second-order contribution of H₄, and K6 the energy's λ⁶ coefficient.

The explicit expressions for these quantities are premises.
-/

open Real

namespace OrderMDiracEnergiesATwo

/-- For positive eigenvalues a and b of P, the factor (a−b)⁴/384 + (a³−b³)(a−b)/12 that multiplies the matrix element of V at sixth order equals 5(a²−b²)²/128 + 3(a²+b²)(a−b)²/64. These two summands are the factors belonging to the terms 5[P²,[P²,V]]/128 and 3{P²,[P,[P,V]]}/64 of H₆. -/
theorem h6_commutator_weights_regroup (a b : ℝ) (ha : 0 < a) (hb : 0 < b) :
    (a - b) ^ 4 / 384 + (a ^ 3 - b ^ 3) * (a - b) / 12 = 5 * (a ^ 2 - b ^ 2) ^ 2 / 128 + 3 * (a ^ 2 + b ^ 2) * (a - b) ^ 2 / 64 := by
  ring

/-- For the upper level of the two-mode model with positive a, b and v, the expression −(u²+d²)/8 − (ud²+q²v²)/(8·Om) for ⟨H₄⟩ equals the λ⁴ coefficient En4 = (v²+w−En2²)/2 of the exact energy, where En2 = u/2 + Om. -/
theorem two_mode_h4_expectation_eq_fourth_order_energy (a b v d Om u En2 w En4 q : ℝ) (ha : 0 < a) (hb : 0 < b) (hv : 0 < v) (hne : 4 * Om ≠ 0)
    (hne1 : 8 * Om ≠ 0) (ed : d = (a ^ 2 - b ^ 2) / 2) (eOm : Om = √(d ^ 2 / 4 + v ^ 2))
    (eu : u = (a ^ 2 + b ^ 2) / 2) (eEn2 : En2 = u / 2 + Om)
    (ew : w = v ^ 2 * (a + b) ^ 2 / (4 * Om)) (eEn4 : En4 = (v ^ 2 + w - En2 ^ 2) / 2)
    (eq : q = a - b) :
    (-(u ^ 2 + d ^ 2)) / 8 - (u * d ^ 2 + q ^ 2 * v ^ 2) / (8 * Om) = En4 := by
  subst eq eEn4 ew eEn2 eu eOm ed
  grind

/-- For the upper level of the two-mode model with positive a, b and v, the second-order contribution T5 = d²v²(a+b)⁴/(512·Om³) equals v²(a+b)⁴/(128·Om) − w²/(8·Om). -/
theorem two_mode_second_order_term_splits (a b v d Om T5 w : ℝ) (ha : 0 < a) (hb : 0 < b) (hv : 0 < v) (hne : 512 * Om ^ 3 ≠ 0)
    (hne1 : 4 * Om ≠ 0) (hne2 : 128 * Om ≠ 0) (hne3 : 8 * Om ≠ 0)
    (ed : d = (a ^ 2 - b ^ 2) / 2) (eOm : Om = √(d ^ 2 / 4 + v ^ 2))
    (eT5 : T5 = d ^ 2 * v ^ 2 * (a + b) ^ 4 / (512 * Om ^ 3))
    (ew : w = v ^ 2 * (a + b) ^ 2 / (4 * Om)) :
    T5 = v ^ 2 * (a + b) ^ 4 / (128 * Om) - w ^ 2 / (8 * Om) := by
  subst ew eT5 eOm ed
  field_simp
  rw [Real.sq_sqrt (by positivity)]
  ring

/-- For positive mode momenta a and b, the fourth power of their sum is (a+b)⁴ = 16u² − 4uq² − 4d². -/
theorem two_mode_momentum_sum_fourth_power (a b d q u : ℝ) (ha : 0 < a) (hb : 0 < b) (ed : d = (a ^ 2 - b ^ 2) / 2) (eq : q = a - b)
    (eu : u = (a ^ 2 + b ^ 2) / 2) :
    (a + b) ^ 4 = 16 * u ^ 2 - 4 * u * q ^ 2 - 4 * d ^ 2 := by
  subst eu eq ed
  ring

/-- For r > 0, the expression (2 − r/4)·exp(−r/2)/√24 for the radial part of p²ψ in the 2p state equals twice the local kinetic energy Wr = 1/r − 1/8 times the radial function Rr = r·exp(−r/2)/√24. -/
theorem radial_2p_p_squared_eq_twice_kinetic_energy (r Rr Wr p2R : ℝ) (hr : 0 < r) (eRr : Rr = r * exp ((-r) / 2) / √24)
    (eWr : Wr = 1 / r - 1 / 8) (ep2R : p2R = (2 - r / 4) * exp ((-r) / 2) / √24) :
    p2R = 2 * Wr * Rr := by
  subst ep2R eWr eRr
  field_simp
  ring

/-- The five sixth-order contributions to the 2p energy, 21/2¹⁰, 1/192, −5/768, −7s/512 and (31s−41)/(3·2⁹), add up to K6 = (20s−23)/(3·2¹⁰). -/
theorem sixth_order_2p_contributions_sum (s K1 K2 K3 K4 K5 K6 : ℝ) (eK1 : K1 = 21 / 2 ^ 10) (eK2 : K2 = 1 / 192)
    (eK3 : K3 = (-5) / 768) (eK4 : K4 = (-7) * s / 512)
    (eK5 : K5 = (31 * s - 41) / (3 * 2 ^ 9)) (eK6 : K6 = (20 * s - 23) / (3 * 2 ^ 10)) :
    K1 + K2 + K3 + K4 + K5 = K6 := by
  subst eK6 eK5 eK4 eK3 eK2 eK1
  ring

end OrderMDiracEnergiesATwo
